import Mathlib

/-!
# Etchant fluxes in a trench: the two-stream model

In a vertical trench etched into silicon, etchant is modelled by two stationary fluxes, one downward and one upward. The walls consume none, but reverse a particle's direction with probability 1/λ per unit vertical distance. At the floor a fraction sg of the arriving flux reacts and the rest is reflected.

Lengths are in units of the reversal length λ: x is the distance below the mouth, and y is the trench depth. Fluxes are in units of the downward flux entering the mouth. The net downward flux is Js = sg/(1 + sg·y), the downward flux is Fp = 1 − Js·x, and the upward flux is Fm = Fp − Js. The theorems take these expressions as given and check them against the model's balance equations and floor condition. Derivatives are with respect to x at fixed y and sg; x, y and sg are positive.
-/

open Real

namespace EtchantFluxesInATrenchThe

/-- The derivative of the downward flux Fp with respect to the position x equals −(Fp − Fm), the negative of the net downward flux. -/
theorem downward_flux_gradient_eq_neg_net_flux (x y sg Js Fp Fm : ℝ) (hx : 0 < x) (hy : 0 < y) (hsg : 0 < sg)
    (eJs : Js = sg / (1 + sg * y)) (eFp : Fp = 1 - Js * x) (eFm : Fm = Fp - Js) :
    deriv (fun x ↦ 1 - sg / (1 + sg * y) * x) x = -(Fp - Fm) := by
  subst eFm eFp eJs
  have hder : HasDerivAt (fun x ↦ 1 - sg / (1 + sg * y) * x) _ x :=
    ((hasDerivAt_id' _).const_mul (sg / (1 + sg * y))).const_sub 1
  rw [hder.deriv]
  ring

/-- The derivative of the upward flux Fm with respect to the position x also equals −(Fp − Fm). -/
theorem upward_flux_gradient_eq_neg_net_flux (x y sg Js Fp Fm : ℝ) (hx : 0 < x) (hy : 0 < y) (hsg : 0 < sg)
    (eJs : Js = sg / (1 + sg * y)) (eFp : Fp = 1 - Js * x) (eFm : Fm = Fp - Js) :
    deriv (fun x ↦ 1 - sg / (1 + sg * y) * x - sg / (1 + sg * y)) x = -(Fp - Fm) := by
  subst eFm eFp eJs
  have hder : HasDerivAt (fun x ↦ 1 - sg / (1 + sg * y) * x - sg / (1 + sg * y)) _ x :=
    (((hasDerivAt_id' _).const_mul (sg / (1 + sg * y))).const_sub 1).sub_const (sg / (1 + sg * y))
  rw [hder.deriv]
  ring

/-- At the floor, x = y, the upward flux equals 1 − sg times the downward flux. -/
theorem upward_flux_at_floor_eq_reflected_flux (y sg : ℝ) (hy : 0 < y) (hsg : 0 < sg) :
    1 - sg / (1 + sg * y) * y - sg / (1 + sg * y) = (1 - sg) * (1 - sg / (1 + sg * y) * y) := by
  field_simp
  ring

end EtchantFluxesInATrenchThe
